import Mathlib

/-!
# Switching functions and the parameter κ in PBE-type exchange enhancement factors

A generalized gradient approximation multiplies the local-density exchange energy density of electrons by an enhancement factor F that depends on the dimensionless reduced density gradient s. The functionals PBE, revPBE and RPBE are defined by F = 1 + κ·h(u), with u = μs²/κ and parameters μ > 0 and κ > 0. The switching function h is u/(1 + u) for PBE and revPBE, and 1 − exp(−u) for RPBE. The coefficient μ sets the leading gradient correction, and 1 + κ is the height that F approaches at large gradients.

In the theorems, k is κ, y is μs², and u is μs²/κ = y/k. The symbols hP and hR are the values at u of the PBE and RPBE switching functions. The gradient is taken to be nonzero, so u and y are positive.
-/

open Real

namespace SwitchingFunctionsAndTheParameterIn

/-- For u > 0, the derivative of the PBE switching function u/(1 + u) with respect to u is 1/(1 + u)². -/
theorem pbe_switching_function_derivative (u : ℝ) (hu : 0 < u) :
    deriv (fun u ↦ u / (1 + u)) u = 1 / (1 + u) ^ 2 := by
  have hder : HasDerivAt (fun u ↦ u / (1 + u)) _ u :=
    (hasDerivAt_id' _).fun_div ((hasDerivAt_id' _).const_add 1) (by positivity)
  rw [hder.deriv]
  ring

/-- For u > 0, the derivative of the RPBE switching function 1 − exp(−u) with respect to u is exp(−u). -/
theorem rpbe_switching_function_derivative (u : ℝ) (hu : 0 < u) :
    deriv (fun u ↦ 1 - exp (-u)) u = exp (-u) := by
  have hder : HasDerivAt (fun u ↦ 1 - exp (-u)) _ u :=
    (hasDerivAt_id' _).fun_neg.exp.const_sub 1
  rw [hder.deriv]
  ring

/-- For positive y and κ, the enhancement factor of PBE and revPBE, 1 + κ·u/(1 + u) with u = y/κ, equals 1 + κy/(κ + y). -/
theorem pbe_enhancement_factor_in_terms_of_y (y k : ℝ) (hy : 0 < y) (hk : 0 < k) :
    1 + k * (y / k / (1 + y / k)) = 1 + k * y / (k + y) := by
  field_simp

/-- For positive y and κ, the derivative of the enhancement factor 1 + κy/(κ + y) with respect to κ, at fixed y = μs², is y²/(κ + y)². -/
theorem pbe_enhancement_factor_kappa_derivative (y k : ℝ) (hy : 0 < y) (hk : 0 < k) :
    deriv (fun k ↦ 1 + k * y / (k + y)) k = y ^ 2 / (k + y) ^ 2 := by
  have hder : HasDerivAt (fun k ↦ 1 + k * y / (k + y)) _ k :=
    (((hasDerivAt_id' _).mul_const y).fun_div ((hasDerivAt_id' _).add_const y) (by positivity)).const_add 1
  rw [hder.deriv]
  ring

/-- At the same u > 0, the RPBE switching function minus the PBE switching function equals 1/(1 + u) − exp(−u). -/
theorem rpbe_minus_pbe_switching_function (u hP hR : ℝ) (hu : 0 < u) (ehP : hP = u / (1 + u)) (ehR : hR = 1 - exp (-u)) :
    hR - hP = 1 / (1 + u) - exp (-u) := by
  subst ehR ehP
  field_simp
  ring

end SwitchingFunctionsAndTheParameterIn
